import Mathlib

/-!
# Second-order scaling of spin and orbital exchange for a Hund impurity one electron above half filling

An impurity shell with n degenerate orbitals holds n+1 electrons, locked by Hund's coupling to spin S = (n−1)/2. Its dimensionless exchange with conduction electrons is V = aX + bP + mXP, where X is the scalar product of shell and electron spins and P swaps their orbital labels. The starting values are a = gg/(n−1), b = gg/4 and m = −gg/(n−1), with a constant term gg/4 dropped; gg is the density of states times the exchange constant. Second-order scaling gives dV/dℓ = V∘V − V², where ℓ = ln(starting cutoff/cutoff) and ∘ multiplies the conduction-electron matrices in reverse order. The real numbers Xv, Pv, Vrev and Vsq stand for X, P, V∘V and V², and Cv is S(S+1)/4. The expansions of Vrev and Vsq are taken as premises. Fa, Fb and Fg denote the rates da/dℓ, db/dℓ and dm/dℓ.
-/

open Real

namespace SecondOrderScalingOfSpinAnd

/-- With P replaced by 0, its diagonal element for an electron arriving in a singly occupied orbital, the starting exchange including the constant gg/4 equals gg(Xv/(n−1) + 1/4). -/
theorem starting_exchange_in_singly_occupied_orbital (gg n Xv : ℝ) (hgg : 0 < gg) (hn : 0 < n) (hne : n - 1 ≠ 0) :
    gg / 4 + gg * Xv / (n - 1) + gg * 0 / 4 - gg * Xv * 0 / (n - 1) = gg * (Xv / (n - 1) + 1 / 4) := by
  ring

/-- With P replaced by 1, its diagonal element for an electron arriving in the doubly occupied orbital, the starting exchange including the constant gg/4 equals gg/2 for any Xv. -/
theorem starting_exchange_in_doubly_occupied_orbital (gg n Xv : ℝ) (hgg : 0 < gg) (hn : 0 < n) (hne : n - 1 ≠ 0) :
    gg / 4 + gg * Xv / (n - 1) + gg * 1 / 4 - gg * Xv * 1 / (n - 1) = gg / 2 := by
  ring

/-- With X replaced by −(n−1)/4, which is −S/2, the derivative of the starting exchange with respect to Pv is gg/2. -/
theorem starting_exchange_slope_in_orbital_swap (gg n Pv : ℝ) (hgg : 0 < gg) (hn : 0 < n) (hne : n - 1 ≠ 0) :
    deriv (fun Pv ↦ gg / 4 + gg * ((-(n - 1)) / 4) / (n - 1) + gg * Pv / 4 - gg * ((-(n - 1)) / 4) * Pv / (n - 1)) Pv = gg / 2 := by
  have hder : HasDerivAt (fun Pv ↦ gg / 4 + gg * ((-(n - 1)) / 4) / (n - 1) + gg * Pv / 4 - gg * ((-(n - 1)) / 4) * Pv / (n - 1)) _ Pv :=
    ((((hasDerivAt_id' _).const_mul gg).div_const 4).const_add (gg / 4 + gg * ((-(n - 1)) / 4) / (n - 1))).fun_sub (((hasDerivAt_id' _).const_mul (gg * ((-(n - 1)) / 4))).div_const (n - 1))
  rw [hder.deriv]
  field_simp
  ring

/-- For the shell spin S = (n−1)/2, the constant S(S+1)/4 equals (n²−1)/16. -/
theorem spin_constant_of_lowest_multiplet (n : ℝ) (hn : 0 < n) :
    (n - 1) / 2 * ((n - 1) / 2 + 1) / 4 = (n ^ 2 - 1) / 16 := by
  ring

/-- Given the expansions of V∘V and V², their difference is a²X + b²(nP − 1) + m²[n(Cv + X/2)P − Cv + X/2] + 2amXP + 2bmX(nP − 1). The terms in ab cancel. -/
theorem scaling_rate_expanded_in_couplings (n a b m Xv Pv Cv Vrev Vsq : ℝ) (hn : 0 < n)
    (eVrev : Vrev = a ^ 2 * (Cv + Xv / 2) + (n * b ^ 2 + n * m ^ 2 * (Cv + Xv / 2) + 2 * a * b * Xv + 2 * a * m * (Cv + Xv / 2) + 2 * n * b * m * Xv) * Pv)
    (eVsq : Vsq = (a ^ 2 + m ^ 2) * (Cv - Xv / 2) + b ^ 2 + 2 * b * m * Xv + (2 * a * b * Xv + 2 * a * m * (Cv - Xv / 2)) * Pv) :
    Vrev - Vsq = a ^ 2 * Xv + b ^ 2 * (n * Pv - 1) + m ^ 2 * (n * (Cv + Xv / 2) * Pv - Cv + Xv / 2) + 2 * a * m * Xv * Pv + 2 * b * m * Xv * (n * Pv - 1) := by
  subst eVsq eVrev
  ring

/-- Given the expansions of V∘V and V², their difference is Fa·X + Fb·P + Fg·XP − b² − Cv·m², with Fa = a² + m²/2 − 2bm, Fb = nb² + n·Cv·m² and Fg = nm²/2 + 2am + 2nbm. -/
theorem scaling_rate_collected_by_operator (n a b m Xv Pv Cv Fa Fb Fg Vrev Vsq : ℝ) (hn : 0 < n)
    (eFa : Fa = a ^ 2 + m ^ 2 / 2 - 2 * b * m) (eFb : Fb = n * b ^ 2 + n * Cv * m ^ 2)
    (eFg : Fg = n * m ^ 2 / 2 + 2 * a * m + 2 * n * b * m)
    (eVrev : Vrev = a ^ 2 * (Cv + Xv / 2) + (n * b ^ 2 + n * m ^ 2 * (Cv + Xv / 2) + 2 * a * b * Xv + 2 * a * m * (Cv + Xv / 2) + 2 * n * b * m * Xv) * Pv)
    (eVsq : Vsq = (a ^ 2 + m ^ 2) * (Cv - Xv / 2) + b ^ 2 + 2 * b * m * Xv + (2 * a * b * Xv + 2 * a * m * (Cv - Xv / 2)) * Pv) :
    Vrev - Vsq = Fa * Xv + Fb * Pv + Fg * Xv * Pv - b ^ 2 - Cv * m ^ 2 := by
  subst eVsq eVrev eFg eFb eFa
  ring

/-- Given Fb = nb² + n·Cv·m², the rate n·Fb of the orbital coupling nb equals the square of that coupling plus the mixed term n²·Cv·m². -/
theorem orbital_coupling_rate (n b m Cv Fb : ℝ) (hn : 0 < n) (eFb : Fb = n * b ^ 2 + n * Cv * m ^ 2) :
    n * Fb = (n * b) ^ 2 + n ^ 2 * Cv * m ^ 2 := by
  subst eFb
  ring

/-- Given the expressions for Fa and Fg, the rate Fa + Fg/n of the orbitally averaged spin coupling a + m/n equals the square of that coupling plus 16/n⁴ times the mixed term n²·Cv·m², with Cv = (n²−1)/16. -/
theorem averaged_spin_coupling_rate (n a b m Fa Fg : ℝ) (hn : 0 < n) (eFa : Fa = a ^ 2 + m ^ 2 / 2 - 2 * b * m)
    (eFg : Fg = n * m ^ 2 / 2 + 2 * a * m + 2 * n * b * m) :
    Fa + Fg / n = (a + m / n) ^ 2 + 16 / n ^ 4 * n ^ 2 * ((n ^ 2 - 1) / 16) * m ^ 2 := by
  subst eFg eFa
  field_simp
  ring

/-- At the starting values of a and m, the orbitally averaged spin coupling a + m/n equals gg/n. -/
theorem averaged_spin_coupling_starting_value (gg n : ℝ) (hgg : 0 < gg) (hn : 0 < n) (hne : n - 1 ≠ 0) (hne1 : (n - 1) * n ≠ 0) :
    gg / (n - 1) - gg / ((n - 1) * n) = gg / n := by
  field_simp

/-- For two orbitals, at the starting values a = gg, b = gg/4 and m = −gg, the rate da/dℓ = a² + m²/2 − 2bm equals 2gg². -/
theorem two_orbital_starting_rate_of_spin_term (gg : ℝ) (hgg : 0 < gg) :
    gg ^ 2 + (-gg) ^ 2 / 2 - 2 * (gg / 4) * (-gg) = 2 * gg ^ 2 := by
  ring

/-- For two orbitals, with Cv = 3/16 and the starting values b = gg/4 and m = −gg, the rate db/dℓ = nb² + n·Cv·m² equals 2gg²/4. -/
theorem two_orbital_starting_rate_of_swap_term (gg : ℝ) (hgg : 0 < gg) :
    2 * (gg / 4) ^ 2 + 2 * (3 / 16) * (-gg) ^ 2 = 2 * gg ^ 2 / 4 := by
  ring

/-- For two orbitals, at the starting values a = gg, b = gg/4 and m = −gg, the rate dm/dℓ = nm²/2 + 2am + 2nbm equals −2gg². -/
theorem two_orbital_starting_rate_of_spin_swap_term (gg : ℝ) (hgg : 0 < gg) :
    2 * (-gg) ^ 2 / 2 + 2 * gg * (-gg) + 2 * 2 * (gg / 4) * (-gg) = (-2) * gg ^ 2 := by
  ring

end SecondOrderScalingOfSpinAnd
